import Mathlib

/-!
# Heat of formation of an equiatomic alloy in the rectangular d-band model

An equiatomic alloy of transition metals A and B (such as Rh and Pd) is modelled by rectangular d bands of ten states per atom. Both metals have bandwidth w and the alloy has bandwidth wa, with wa² = w²+3d², where d = E_B−E_A is the d-level splitting. Each atom keeps its d-electron count; n = (N_A+N_B)/2 and m = N_B−N_A, taken positive. Upure is the average of the pure-metal bond energies −w·Nᵢ(10−Nᵢ)/20.

Taken as given are the alloy's local densities of states (10/wa)(1∓6d·E/wa²) at energy E from the band centre (upper sign for A), its bond energy per atom −wa·n(10−n)/20−m·d/4, and the first-order splitting d1 = −5w·m/(3n(10−n)) that keeps each atom neutral. The heat of formation per atom is the alloy's bond energy minus Upure; its expansion to second order in d is taken as −w·m²/80−m·d/4−3n(10−n)d²/(40w).
-/

open Real

namespace HeatOfFormationOfAnEquiatomic

/-- The average bond energy of the two pure metals, with d counts n − m/2 and n + m/2, equals −w·n(10 − n)/20 + w·m²/80. -/
theorem average_pure_metal_bond_energy (w n m Upure : ℝ) (hw : 0 < w) (hn : 0 < n) (hm : 0 < m)
    (eUpure : Upure = (-w) * ((n - m / 2) * (10 - n + m / 2) + (n + m / 2) * (10 - n - m / 2)) / 40) :
    Upure = (-w) * n * (10 - n) / 20 + w * m ^ 2 / 80 := by
  subst eUpure
  ring

/-- The alloy's bond energy minus the pure-metal average equals −w·m²/80 − m·d/4 − n(10 − n)(wa − w)/20. -/
theorem heat_of_formation_from_bond_energies (w wa n m d Upure : ℝ) (hw : 0 < w) (hwa : 0 < wa) (hn : 0 < n) (hm : 0 < m)
    (eUpure : Upure = (-w) * ((n - m / 2) * (10 - n + m / 2) + (n + m / 2) * (10 - n - m / 2)) / 40) :
    (-wa) * n * (10 - n) / 20 - m * d / 4 - Upure = (-w) * m ^ 2 / 80 - m * d / 4 - n * (10 - n) * (wa - w) / 20 := by
  subst eUpure
  ring

/-- At the first-order splitting d1, the term −m·d1/4 of the heat of formation equals 5w·m²/(12n(10 − n)). -/
theorem linear_splitting_term_at_first_order_splitting (w n m d1 : ℝ) (hw : 0 < w) (hn : 0 < n) (hm : 0 < m) (hne : 3 * n * (10 - n) ≠ 0)
    (hne1 : 12 * n * (10 - n) ≠ 0) (ed1 : d1 = (-5) * w * m / (3 * n * (10 - n))) :
    (-m) * d1 / 4 = 5 * w * m ^ 2 / (12 * n * (10 - n)) := by
  subst ed1
  field_simp
  ring

/-- At the first-order splitting d1, the band-broadening term −3n(10 − n)·d1²/(40w) of the second-order heat of formation equals −5w·m²/(24n(10 − n)). -/
theorem band_broadening_term_at_first_order_splitting (w n m d1 : ℝ) (hw : 0 < w) (hn : 0 < n) (hm : 0 < m) (hne : 3 * n * (10 - n) ≠ 0)
    (hne1 : 24 * n * (10 - n) ≠ 0) (ed1 : d1 = (-5) * w * m / (3 * n * (10 - n))) :
    (-3) * n * (10 - n) * d1 ^ 2 / (40 * w) = (-5) * w * m ^ 2 / (24 * n * (10 - n)) := by
  subst ed1
  field_simp
  ring

/-- At the first-order splitting d1, the three terms of the second-order heat of formation sum to w·m²·[5/(24n(10 − n)) − 1/80]. -/
theorem second_order_heat_of_formation_closed_form (w n m d1 : ℝ) (hw : 0 < w) (hn : 0 < n) (hm : 0 < m) (hne : 3 * n * (10 - n) ≠ 0)
    (hne1 : 24 * n * (10 - n) ≠ 0) (ed1 : d1 = (-5) * w * m / (3 * n * (10 - n))) :
    (-w) * m ^ 2 / 80 - m * d1 / 4 - 3 * n * (10 - n) * d1 ^ 2 / (40 * w) = w * m ^ 2 * (5 / (24 * n * (10 - n)) - 1 / 80) := by
  subst ed1
  field_simp
  ring

end HeatOfFormationOfAnEquiatomic
